import Mathlib

/-!
# The S-shaped oxidation curve of a hydrogen-terminated SiGe surface

A hydrogen-terminated SiGe surface, initially intact, oxidises irreversibly in humid air. Its oxidised fraction (coverage) y is assumed to obey dy/dt = Fy = (a + b·y)(1 − y). The rate constants a > 0 (direct attack) and b > 0 (help from existing oxide) are equal for all sites, and Ks = a + b. The coverage curve at queue time t is th = (1 − exp(−Ks·t))/(1 + (b/a)·exp(−Ks·t)).

In a site model, each site oxidises directly at rate a and, at rate b, contacts a random site, oxidising if that one is oxidised. For infinitely many sites, the histories with m contacts that leave a chosen site intact have probability exp(−Ks·t)·qs^m, where qs = b(1 − exp(−Ks·t))/Ks. If only nearest neighbours in an infinite row are contacted, a site stays intact with probability urow = exp(−Ks·t + (b/a)(1 − exp(−a·t))).
-/

open Real

namespace TheSShapedOxidationCurveOf

/-- At a positive coverage y ≠ 1, the reciprocal of the oxidation rate splits into partial fractions: 1/Fy = [b/(a + b·y) + 1/(1 − y)]/Ks. -/
theorem reciprocal_rate_partial_fractions (a b y Fy Ks : ℝ) (ha : 0 < a) (hb : 0 < b) (hy : 0 < y) (hne : Fy ≠ 0)
    (hne1 : 1 - y ≠ 0) (eFy : Fy = (a + b * y) * (1 - y)) (eKs : Ks = a + b) :
    1 / Fy = (b / (a + b * y) + 1 / (1 - y)) / Ks := by
  subst eKs eFy
  field_simp
  ring

/-- For 0 < y < 1, the expression ln[(1 + b·y/a)/(1 − y)]/(a + b) for the time needed to reach coverage y has the derivative 1/Fy with respect to y. -/
theorem queue_time_is_antiderivative_of_reciprocal_rate (a b y Fy : ℝ) (ha : 0 < a) (hb : 0 < b) (hy : 0 < y) (hne : 1 - y ≠ 0) (hne1 : Fy ≠ 0)
    (eFy : Fy = (a + b * y) * (1 - y)) :
    deriv (fun y ↦ log ((1 + b * y / a) / (1 - y)) / (a + b)) y = 1 / Fy := by
  subst eFy
  have hder : HasDerivAt (fun y ↦ log ((1 + b * y / a) / (1 - y)) / (a + b)) _ y :=
    ((((((hasDerivAt_id' _).const_mul b).div_const a).const_add 1).fun_div ((hasDerivAt_id' _).const_sub 1) hne).log (by positivity)).div_const (a + b)
  rw [hder.deriv]
  field_simp
  ring

/-- For t > 0, the coverage curve obeys the rate law: its time derivative is (a + b·th)(1 − th). -/
theorem coverage_curve_satisfies_rate_law (a b t Ks th : ℝ) (ha : 0 < a) (hb : 0 < b) (ht : 0 < t) (eKs : Ks = a + b)
    (eth : th = (1 - exp ((-Ks) * t)) / (1 + b / a * exp ((-Ks) * t))) :
    deriv (fun t ↦ (1 - exp ((-(a + b)) * t)) / (1 + b / a * exp ((-(a + b)) * t))) t = (a + b * th) * (1 - th) := by
  subst eth eKs
  have hder : HasDerivAt (fun t ↦ (1 - exp ((-(a + b)) * t)) / (1 + b / a * exp ((-(a + b)) * t))) _ t :=
    (((hasDerivAt_id' _).const_mul (-(a + b))).exp.const_sub 1).fun_div ((((hasDerivAt_id' _).const_mul (-(a + b))).exp.const_mul (b / a)).const_add 1) (by positivity)
  rw [hder.deriv]
  field_simp
  ring

/-- The intact fraction given by the coverage curve, one minus the coverage, equals 1 at t = 0. -/
theorem intact_fraction_is_one_at_start (a b : ℝ) (ha : 0 < a) (hb : 0 < b) :
    1 - (1 - exp ((-(a + b)) * 0)) / (1 + b / a * exp ((-(a + b)) * 0)) = 1 := by
  norm_num

/-- At a positive coverage y, the oxidation rate equals Ks²/(4b) − b·(y − (b − a)/(2b))², a downward parabola with its vertex at y = (b − a)/(2b) and height Ks²/(4b). -/
theorem oxidation_rate_vertex_form (a b y Fy Ks : ℝ) (ha : 0 < a) (hb : 0 < b) (hy : 0 < y)
    (eFy : Fy = (a + b * y) * (1 - y)) (eKs : Ks = a + b) :
    Fy = Ks ^ 2 / (4 * b) - b * (y - (b - a) / (2 * b)) ^ 2 := by
  subst eKs eFy
  field_simp
  ring

/-- At full coverage, y = 1, the derivative of the oxidation rate with respect to coverage is −Ks. -/
theorem rate_slope_at_full_coverage (a b Ks : ℝ) (ha : 0 < a) (hb : 0 < b) (eKs : Ks = a + b) :
    deriv (fun y ↦ (a + b * y) * (1 - y)) 1 = -Ks := by
  subst eKs
  have hder : HasDerivAt (fun y ↦ (a + b * y) * (1 - y)) _ 1 :=
    (((hasDerivAt_id' _).const_mul b).const_add a).fun_mul ((hasDerivAt_id' _).const_sub 1)
  rw [hder.deriv]
  ring

/-- At its negative zero, y = −a/b, the rate polynomial (a + b·y)(1 − y) has the derivative Ks with respect to y. -/
theorem rate_slope_at_negative_zero (a b Ks : ℝ) (ha : 0 < a) (hb : 0 < b) (eKs : Ks = a + b) :
    deriv (fun y ↦ (a + b * y) * (1 - y)) ((-a) / b) = Ks := by
  subst eKs
  have hder : HasDerivAt (fun y ↦ (a + b * y) * (1 - y)) _ ((-a) / b) :=
    (((hasDerivAt_id' _).const_mul b).const_add a).fun_mul ((hasDerivAt_id' _).const_sub 1)
  rw [hder.deriv]
  field_simp
  ring

/-- For t > 0 and qs ≠ 1, the closed form exp(−Ks·t)/(1 − qs) of a site's probability of staying intact equals the intact fraction 1 − th given by the coverage curve. -/
theorem site_survival_probability_eq_intact_fraction (a b t Ks qs th : ℝ) (ha : 0 < a) (hb : 0 < b) (ht : 0 < t) (hne : 1 - qs ≠ 0)
    (eKs : Ks = a + b) (eqs : qs = b * (1 - exp ((-Ks) * t)) / Ks)
    (eth : th = (1 - exp ((-Ks) * t)) / (1 + b / a * exp ((-Ks) * t))) :
    exp ((-Ks) * t) / (1 - qs) = 1 - th := by
  subst eth eqs eKs
  grind

/-- For t > 0, the probability urow that a site in the row with nearest-neighbour help is still intact has the time derivative −Ks·urow + b·urow·exp(−a·t). -/
theorem row_survival_probability_time_derivative (a b t Ks urow : ℝ) (ha : 0 < a) (hb : 0 < b) (ht : 0 < t) (eKs : Ks = a + b)
    (eurow : urow = exp ((-Ks) * t + b / a * (1 - exp ((-a) * t)))) :
    deriv (fun t ↦ exp ((-(a + b)) * t + b / a * (1 - exp ((-a) * t)))) t = (-Ks) * urow + b * urow * exp ((-a) * t) := by
  subst eurow eKs
  have hder : HasDerivAt (fun t ↦ exp ((-(a + b)) * t + b / a * (1 - exp ((-a) * t)))) _ t :=
    (((hasDerivAt_id' _).const_mul (-(a + b))).fun_add ((((hasDerivAt_id' _).const_mul (-a)).exp.const_sub 1).const_mul (b / a))).exp
  rw [hder.deriv]
  field_simp

end TheSShapedOxidationCurveOf
